import Mathlib

/-!
# Platinum in NiSi and the nucleation of NiSi₂: mixing terms and nucleation work

A film of Ni₁₋ₓPtₓSi on silicon forms the disilicide by NiSi + Si → NiSi₂. Ni and Pt mix ideally on the metal sites. With nN moles of NiSi, nP moles of PtSi and t = RT (gas constant times absolute temperature), the Gibbs energy of mixing is t·[nN·ln(nN/(nN + nP)) + nP·ln(nP/(nN + nP))], and the platinum fraction is x = nP/(nN + nP).

Forming a spherical disilicide nucleus of radius r requires the work W(r) = 4πr²·gam − 4πr³·dd/(3·Vm), with elastic energy left out. Here gam is the interface energy per unit area, Vm is the disilicide volume per mole of metal, and dd is the driving force, the Gibbs energy released per mole of metal. The critical radius is 2·gam·Vm/dd. The quantities nN, nP, t, gam, Vm and dd are all positive.
-/

open Real

namespace PlatinumInNisiAndTheNucleation

/-- The derivative of the ideal Gibbs energy of mixing with respect to the amount of NiSi, at fixed temperature and amount of PtSi, is RT ln(1 − x), where 1 − x = nN/(nN + nP) is the nickel fraction of the metal sites. -/
theorem mixing_term_of_nisi_chemical_potential (nN nP t : ℝ) (hnN : 0 < nN) (hnP : 0 < nP) (ht : 0 < t) :
    deriv (fun nN ↦ t * (nN * log (nN / (nN + nP)) + nP * log (nP / (nN + nP)))) nN = t * log (nN / (nN + nP)) := by
  have hder : HasDerivAt (fun nN ↦ t * (nN * log (nN / (nN + nP)) + nP * log (nP / (nN + nP)))) _ nN :=
    (((hasDerivAt_id' _).fun_mul (((hasDerivAt_id' _).fun_div ((hasDerivAt_id' _).add_const nP) (by positivity)).log (by positivity))).fun_add ((((hasDerivAt_const _ nP).fun_div ((hasDerivAt_id' _).add_const nP) (by positivity)).log (by positivity)).const_mul nP)).const_mul t
  rw [hder.deriv]
  field_simp
  ring

/-- The derivative of the ideal Gibbs energy of mixing with respect to the amount of PtSi, at fixed temperature and amount of NiSi, is RT ln x, where x = nP/(nN + nP) is the platinum fraction of the metal sites. -/
theorem mixing_term_of_ptsi_chemical_potential (nN nP t : ℝ) (hnN : 0 < nN) (hnP : 0 < nP) (ht : 0 < t) :
    deriv (fun nP ↦ t * (nN * log (nN / (nN + nP)) + nP * log (nP / (nN + nP)))) nP = t * log (nP / (nN + nP)) := by
  have hder : HasDerivAt (fun nP ↦ t * (nN * log (nN / (nN + nP)) + nP * log (nP / (nN + nP)))) _ nP :=
    (((((hasDerivAt_const _ nN).fun_div ((hasDerivAt_id' _).const_add nN) (by positivity)).log (by positivity)).const_mul nN).fun_add ((hasDerivAt_id' _).fun_mul (((hasDerivAt_id' _).fun_div ((hasDerivAt_id' _).const_add nN) (by positivity)).log (by positivity)))).const_mul t
  rw [hder.deriv]
  field_simp
  ring

/-- At the radius r = 2·gam·Vm/dd, the work to form a spherical nucleus, its interface term minus its volume term, equals 16π·gam³·Vm²/(3·dd²). -/
theorem nucleation_work_at_critical_radius (gam Vm dd : ℝ) (hgam : 0 < gam) (hVm : 0 < Vm) (hdd : 0 < dd) :
    4 * π * (2 * gam * Vm / dd) ^ 2 * gam - 4 * π * (2 * gam * Vm / dd) ^ 3 * dd / (3 * Vm) = 16 * π * gam ^ 3 * Vm ^ 2 / (3 * dd ^ 2) := by
  field_simp
  ring

end PlatinumInNisiAndTheNucleation
